import Mathlib

/-!
# First integral of the Usadel equations in a diffusive SNS junction

A diffusive normal wire (length L, diffusion constant D, no pairing interaction, magnetic field or pair breaking) joins two superconductors. Primes denote d/dx, with position x in units of L. At Matsubara energy ω, the Green functions G = cos θ and F = sin θ·exp(iχ) obey the Usadel equations, taken as premises: j = χ′ sin²θ is constant, and θ″ = κ² sin θ + j² cos θ/sin³θ, where κ² = 2ω/E_Th and E_Th = ħD/L² is the Thouless energy.

In the theorems, kap is κ, th is θ, p is θ′, and both jj and jw are j, the dimensionless supercurrent at this frequency. Further, u is cos θ, u0 is its value at the wire's midpoint, where θ′ = 0, w is defined by j = κw(1 − u0²), and Pu is the cubic P(u) = (u0 − u)[2(1 − u²) + w²(1 − u0²)(u0 + u)].
-/

open Real

namespace FirstIntegralOfTheUsadelEquations

/-- For positive κ, j, θ and p with sin θ ≠ 0, the quantity H = p² + j²/sin²θ + 2κ² cos θ satisfies (∂H/∂p)(κ² sin θ + j² cos θ/sin³θ) = −(∂H/∂θ)p. With p = θ′ and θ″ given by the Usadel equation, this is the cancellation of the two chain-rule terms of dH/dx. -/
theorem usadel_first_integral_derivative_terms_cancel (kap jj th p : ℝ) (hkap : 0 < kap) (hjj : 0 < jj) (hth : 0 < th) (hp : 0 < p)
    (hne : (sin th) ^ 2 ≠ 0) (hne1 : (sin th) ^ 3 ≠ 0) :
    deriv (fun p ↦ p ^ 2 + jj ^ 2 / (sin th) ^ 2 + 2 * kap ^ 2 * cos th) p * (kap ^ 2 * sin th + jj ^ 2 * cos th / (sin th) ^ 3) = (-deriv (fun th ↦ p ^ 2 + jj ^ 2 / (sin th) ^ 2 + 2 * kap ^ 2 * cos th) th) * p := by
  have hder1 : HasDerivAt (fun p ↦ p ^ 2 + jj ^ 2 / (sin th) ^ 2 + 2 * kap ^ 2 * cos th) _ p :=
    (((hasDerivAt_id' _).fun_pow 2).add_const (jj ^ 2 / (sin th) ^ 2)).add_const (2 * kap ^ 2 * cos th)
  have hder2 : HasDerivAt (fun th ↦ p ^ 2 + jj ^ 2 / (sin th) ^ 2 + 2 * kap ^ 2 * cos th) _ th :=
    (((hasDerivAt_const _ (jj ^ 2)).fun_div ((hasDerivAt_id' _).sin.fun_pow 2) hne).const_add (p ^ 2)).fun_add ((hasDerivAt_id' _).cos.const_mul (2 * kap ^ 2))
  rw [hder1.deriv, hder2.deriv]
  grind

/-- For positive κ, w, u and u0 with u0² ≠ 1 and j = κw(1 − u0²), the expression (1 − u²)[2κ²(u0 − u) + j²/(1 − u0²)] − j², which the first integral gives for u′², equals κ²P(u). -/
theorem squared_slope_expression_eq_kappa_sq_mul_cubic (kap w u u0 Pu jw : ℝ) (hkap : 0 < kap) (hw : 0 < w) (hu : 0 < u) (hu0 : 0 < u0)
    (hne : 1 - u0 ^ 2 ≠ 0)
    (ePu : Pu = (u0 - u) * (2 * (1 - u ^ 2) + w ^ 2 * (1 - u0 ^ 2) * (u0 + u)))
    (ejw : jw = kap * w * (1 - u0 ^ 2)) :
    (1 - u ^ 2) * (2 * kap ^ 2 * (u0 - u) + jw ^ 2 / (1 - u0 ^ 2)) - jw ^ 2 = kap ^ 2 * Pu := by
  subst ejw ePu
  field_simp
  ring

end FirstIntegralOfTheUsadelEquations
